import Mathlib

/-!
# Upset memory cells from a diffusing point charge

Carriers of total charge magnitude Qs start at time t = 0 from depth d in a semiconductor filling z > 0. They diffuse with constant coefficient Dc, without drift or recombination, to the absorbing plane z = 0, whose coordinates x, y are measured from the point above the release. The plane is tiled with memory cells of area A, each upset when it collects at least the charge Qc.

In the continuum limit, for d < L = √(Qs·A/(2π·Qc)), the upset cells fill a disc. The variable w = (d/L)^(2/3) is the cosine of the half-angle of the cone from the release point to its rim. The number of upset cells is Qs/(2·Qc)·(w − w³). The fraction w of the charge lands outside the disc, (w − w³)/2 is needed to upset the cells inside, and (1 − w)²(2 + w)/2 reaches them as surplus.
-/

open Real

namespace UpsetMemoryCellsFromADiffusing

/-- The charge density formed from a Gaussian source at z = d and an image of opposite sign at z = −d is zero on the plane z = 0, at points with x, y > 0 and times t > 0. -/
theorem image_charge_density_vanishes_on_absorbing_plane (x y t d Dc Qs : ℝ) (hx : 0 < x) (hy : 0 < y) (ht : 0 < t) (hd : 0 < d) (hDc : 0 < Dc)
    (hQs : 0 < Qs) :
    Qs / (√(4 * π * Dc * t)) ^ 3 * exp ((-(x ^ 2 + y ^ 2)) / (4 * Dc * t)) * (exp ((-(0 - d) ^ 2) / (4 * Dc * t)) - exp ((-(0 + d) ^ 2) / (4 * Dc * t))) = 0 := by
  ring

/-- The difference between 2/(3√3) and the cubic w − w³, to which the number of upset cells is proportional, factors as (w − 1/√3)²(w + 2/√3). -/
theorem cluster_cubic_gap_factorization (w : ℝ) (hw : 0 < w) :
    2 / (3 * √3) - (w - w ^ 3) = (w - 1 / √3) ^ 2 * (w + 2 / √3) := by
  grind

/-- The fraction w of the charge landing outside the cluster, the fraction (w − w³)/2 needed by the upset cells and the surplus fraction (1 − w)²(2 + w)/2 add up to 1. -/
theorem charge_fractions_sum_to_one (w : ℝ) (hw : 0 < w) :
    w + (w - w ^ 3) / 2 + (1 - w) ^ 2 * (2 + w) / 2 = 1 := by
  ring

end UpsetMemoryCellsFromADiffusing
